import Mathlib

/-!
# Band dispersion and chemical potential of jellium in a global hybrid functional

Spin-unpolarised jellium at zero temperature is treated, in Hartree atomic units, with a global hybrid functional: a fraction a of Fock exchange and 1 − a of semilocal exchange. The Fermi wave number is kf, and x = k/kf is the reduced wave number. Fock exchange contributes −a(2kf/π)F(x) to the band energy, where F(x) = 1/2 + (1 − x²)/(4x)·ln|(1 + x)/(1 − x)|; Lean's log takes the absolute value implicitly. In real space, F(x) arises as the integral of j₁(t)j₀(xt) over t > 0, where t is kf times the distance between two points, j₀(t) = sin t/t and j₁(t) = (sin t − t cos t)/t². At uniform density the semilocal exchange is lam times the local-density exchange. The chemical potential μ then obeys μ − v_c = kf²/2 − (a + (1 − a)·lam)·kf/π, with the correlation potential v_c independent of a.
-/

open Real

namespace BandDispersionAndChemicalPotentialOf

/-- For x > 0 and t > 0, the real-space exchange integrand x·j₁(t)j₀(xt) = (sin t − t cos t)·sin(xt)/t³ equals the t-derivative of −j₁(t)·sin(xt)/2 − (x/2)·j₀(t)·cos(xt), plus the term (1 − x²)/2 · sin t · sin(xt)/t. -/
theorem exchange_integrand_eq_derivative_add_sine_term (x t : ℝ) (hx : 0 < x) (ht : 0 < t) :
    deriv (fun t ↦ (-(sin t - t * cos t)) * sin (x * t) / (2 * t ^ 2) - x / 2 * sin t / t * cos (x * t)) t + (1 - x ^ 2) / 2 * sin t * sin (x * t) / t = (sin t - t * cos t) * sin (x * t) / t ^ 3 := by
  have hder : HasDerivAt (fun t ↦ (-(sin t - t * cos t)) * sin (x * t) / (2 * t ^ 2) - x / 2 * sin t / t * cos (x * t)) _ t :=
    ((((hasDerivAt_id' _).sin.fun_sub ((hasDerivAt_id' _).fun_mul (hasDerivAt_id' _).cos)).fun_neg.fun_mul ((hasDerivAt_id' _).const_mul x).sin).fun_div (((hasDerivAt_id' _).fun_pow 2).const_mul 2) (by positivity)).fun_sub ((((hasDerivAt_id' _).sin.const_mul (x / 2)).fun_div (hasDerivAt_id' _) (by positivity)).fun_mul ((hasDerivAt_id' _).const_mul x).cos)
  rw [hder.deriv]
  field_simp
  ring

/-- For x > 0 and x ≠ 1, the logarithmic terms F(x) − 1/2 and F(1/x) − 1/2 of the Fock exchange factor sum to zero, that is, F(x) + F(1/x) = 1. -/
theorem exchange_factor_deviations_cancel_at_reciprocal_arguments (x : ℝ) (hx : 0 < x) (hne : 1 - x ≠ 0) (hne1 : 1 / x - 1 ≠ 0) :
    (1 - x ^ 2) / (4 * x) * log ((1 + x) / (1 - x)) + (1 - 1 / x ^ 2) * x / 4 * log ((1 + 1 / x) / (1 / x - 1)) = 0 := by
  field_simp
  ring

/-- For positive kf, a and lam, the derivative of μ − v_c = kf²/2 − (a + (1 − a)·lam)·kf/π with respect to the Fock fraction a, at fixed kf and lam, is (lam − 1)·kf/π. -/
theorem chemical_potential_derivative_wrt_fock_fraction (kf a lam : ℝ) (hkf : 0 < kf) (ha : 0 < a) (hlam : 0 < lam) :
    deriv (fun a ↦ kf ^ 2 / 2 - (a + (1 - a) * lam) * kf / π) a = (lam - 1) * kf / π := by
  have hder : HasDerivAt (fun a ↦ kf ^ 2 / 2 - (a + (1 - a) * lam) * kf / π) _ a :=
    ((((hasDerivAt_id' _).fun_add (((hasDerivAt_id' _).const_sub 1).mul_const lam)).mul_const kf).div_const π).const_sub (kf ^ 2 / 2)
  rw [hder.deriv]
  ring

end BandDispersionAndChemicalPotentialOf
